import Mathlib

/-!
# Two calculus steps for the Wigner function of a harmonic oscillator

A harmonic oscillator models a bond vibration. Here x is the bond's extension, p the momentum, hb the reduced Planck constant ħ, and L the oscillator length √(ħ/μω), for reduced mass μ and angular frequency ω. A phase-space point has the complex coordinate α = (x/L + ipL/ħ)/√2, so Re α = x/(√2 L) and Im α = pL/(√2 ħ). The dimensionless variable u is 2|α|².

The Wigner function W(x,p) is 1/(πħ) times the expectation value of parity about (x,p). For states confined to the two lowest levels, πħW lies between ±exp(−u ± arsinh u), the eigenvalues of that parity operator's 2×2 matrix in these levels. This background is taken as given. The theorems compute the derivative of the function arsinh in these eigenvalues and the factor relating the area elements d²α = d(Re α) d(Im α) and dx dp.
-/

open Real

namespace TwoCalculusStepsForTheWigner

/-- For u > 0, the derivative of arsinh u with respect to u is 1/√(1 + u²). -/
theorem deriv_arsinh_eq_inv_sqrt_one_add_sq (u : ℝ) (hu : 0 < u) :
    deriv (fun u ↦ arsinh u) u = 1 / √(1 + u ^ 2) := by
  have hder : HasDerivAt (fun u ↦ arsinh u) _ u :=
    (hasDerivAt_id' _).arsinh
  rw [hder.deriv]
  ring

/-- For positive L and ħ, the derivative of Re α = x/(√2 L) with respect to x, times the derivative of Im α = pL/(√2 ħ) with respect to p, equals 1/(2ħ). -/
theorem alpha_plane_area_factor_eq_inv_two_hbar (x p L hb : ℝ) (hL : 0 < L) (hhb : 0 < hb) :
    deriv (fun x ↦ x / (√2 * L)) x * deriv (fun p ↦ p * L / (√2 * hb)) p = 1 / (2 * hb) := by
  have hder1 : HasDerivAt (fun x ↦ x / (√2 * L)) _ x :=
    (hasDerivAt_id' _).div_const (√2 * L)
  have hder2 : HasDerivAt (fun p ↦ p * L / (√2 * hb)) _ p :=
    ((hasDerivAt_id' _).mul_const L).div_const (√2 * hb)
  rw [hder1.deriv, hder2.deriv]
  grind

end TwoCalculusStepsForTheWigner
